import Mathlib

/-!
# Energy per volume and optimal width of a strained island

A rectangular, flat-topped island of fixed height hq has widths sq and tq at half height, much larger than the horizontal span b of its side facets. It acts as a thin layer with unrelaxed in-plane stress of magnitude sg, equal in both directions, on an isotropic elastic half-space with shear modulus μ and Poisson ratio ν; Kq = (1 − ν)/(πμ). The edges cost extra surface energy lamq per length, and gq = 2·lamq/hq. A pair of opposite edges a distance w apart has elastic relaxation energy −Kq·sg²·hq²·ln(w/wq) per length, as for an infinite stripe, where wq = b·exp(−3/2) is a cutoff length. Corners, coupling between perpendicular edges and the unrelaxed misfit energy are left out. The energy per volume is lowest when both widths equal the optimal width wq·exp(1 + gq/(Kq·sg²·hq)). All variables in the theorems are positive, and log is the natural logarithm.
-/

open Real

namespace EnergyPerVolumeAndOptimalWidth

/-- The island's energy, edge cost plus elastic relaxation, divided by its volume hq·sq·tq equals f(sq) + f(tq), where f(w) = (2·lamq/hq − Kq·sg²·hq·ln(w/wq))/w. -/
theorem energy_per_volume_splits_into_width_terms (wq sq tq hq Kq sg lamq : ℝ) (hwq : 0 < wq) (hsq : 0 < sq) (htq : 0 < tq) (hhq : 0 < hq)
    (hKq : 0 < Kq) (hsg : 0 < sg) (hlamq : 0 < lamq) :
    (2 * lamq * (sq + tq) - Kq * sg ^ 2 * hq ^ 2 * (sq * log (tq / wq) + tq * log (sq / wq))) / (hq * sq * tq) = (2 * lamq / hq - Kq * sg ^ 2 * hq * log (sq / wq)) / sq + (2 * lamq / hq - Kq * sg ^ 2 * hq * log (tq / wq)) / tq := by
  field_simp
  ring

/-- With wq, gq, hq and Kq fixed, the stress magnitude sg times the derivative with respect to sg of the logarithm of the optimal width wq·exp(1 + gq/(Kq·sg²·hq)) equals −2·gq/(Kq·sg²·hq). -/
theorem log_derivative_of_optimal_width_in_stress (wq gq hq Kq sg : ℝ) (hwq : 0 < wq) (hgq : 0 < gq) (hhq : 0 < hq) (hKq : 0 < Kq)
    (hsg : 0 < sg) :
    sg * deriv (fun sg ↦ log (wq * exp (1 + gq / (Kq * sg ^ 2 * hq)))) sg = (-2) * gq / (Kq * sg ^ 2 * hq) := by
  have hder : HasDerivAt (fun sg ↦ log (wq * exp (1 + gq / (Kq * sg ^ 2 * hq)))) _ sg :=
    ((((hasDerivAt_const _ gq).fun_div ((((hasDerivAt_id' _).fun_pow 2).const_mul Kq).mul_const hq) (by positivity)).const_add 1).exp.const_mul wq).log (by positivity)
  rw [hder.deriv]
  field_simp
  ring

end EnergyPerVolumeAndOptimalWidth
